import Mathlib

/-!
# Recombination through a trap at the intrinsic level

Electrons and holes in a semiconductor recombine through a two-state trap of unit degeneracy at the intrinsic level. Both carriers have the same capture coefficient and hence the same lifetime τ, and the emission coefficients keep their equilibrium values. The electron density is nn, the hole density pp and the intrinsic carrier density n0, all positive; f is the probability that the trap holds an electron.

Per volume, electrons are captured at the rate nn·(1 − f)/τ and emitted at n0·f/τ, while holes are captured at pp·f/τ and emitted at n0·(1 − f)/τ. The theorems contain these rates multiplied by τ. The occupation f is given as (nn + n0)/(nn + pp + 2·n0).
-/

open Real

namespace RecombinationThroughATrapAtThe

/-- At the given trap occupation, the net capture rate of electrons equals the net capture rate of holes. -/
theorem net_electron_capture_eq_net_hole_capture (nn pp n0 f : ℝ) (hnn : 0 < nn) (hpp : 0 < pp) (hn0 : 0 < n0)
    (ef : f = (nn + n0) / (nn + pp + 2 * n0)) :
    nn * (1 - f) - n0 * f = pp * f - n0 * (1 - f) := by
  subst ef
  field_simp
  ring

/-- At the given trap occupation, the net electron capture rate per volume, multiplied by the lifetime, is the product of the electron and hole densities minus the squared intrinsic density, divided by the sum of both densities and twice the intrinsic density. -/
theorem net_electron_capture_eq_recombination_rate (nn pp n0 f : ℝ) (hnn : 0 < nn) (hpp : 0 < pp) (hn0 : 0 < n0)
    (ef : f = (nn + n0) / (nn + pp + 2 * n0)) :
    nn * (1 - f) - n0 * f = (nn * pp - n0 ^ 2) / (nn + pp + 2 * n0) := by
  subst ef
  field_simp
  ring

end RecombinationThroughATrapAtThe
